import Mathlib

/-!
# Step free energy and step repulsion from the shape of a faceted crystallite

An axially symmetric crystallite on a flat substrate minimises its surface and interface free energy F at fixed volume V. Its top facet joins a curved surface. At small downward slope p, the surface free energy per projected area is gz + (bs/hs)·p + gg·p³, where gz is the terrace term, bs the step free energy per length, hs the step height and gg the coefficient of the step repulsion term. ws is the free energy per area of the bare substrate minus that of the crystal–substrate interface. lm is half the Lagrange multiplier of the volume, so that F − 2·lm·V is stationary. Hs is the facet's height above the substrate and xe its radius. Near the edge, the surface at radial distance x ≥ xe from the axis lies amp·(x − xe)^(3/2) below the facet. The expressions for Hs, xe and amp in terms of lm are premises.
-/

open Real

namespace StepFreeEnergyAndStepRepulsion

/-- The ratio of the facet radius to the facet height above the substrate equals the step free energy per length divided by the product of the step height and gz − ws. -/
theorem facet_radius_to_height_ratio (gz bs hs lm ws Hs xe : ℝ) (hgz : 0 < gz) (hbs : 0 < bs) (hhs : 0 < hs) (hlm : 0 < lm)
    (hws : 0 < ws) (hne : Hs ≠ 0) (hne1 : hs * (gz - ws) ≠ 0) (eHs : Hs = (gz - ws) / lm)
    (exe : xe = bs / (hs * lm)) :
    xe / Hs = bs / (hs * (gz - ws)) := by
  subst exe eHs
  field_simp

/-- The ratio of the step repulsion coefficient gg to gz − ws equals 4/(27·amp²·Hs), which contains only the amplitude of the three-halves law and the facet height above the substrate. -/
theorem step_repulsion_from_profile_amplitude (gz gg lm ws Hs amp : ℝ) (hgz : 0 < gz) (hgg : 0 < gg) (hlm : 0 < lm) (hws : 0 < ws)
    (hne : 27 * amp ^ 2 * Hs ≠ 0) (hne1 : gz - ws ≠ 0) (eHs : Hs = (gz - ws) / lm)
    (eamp : amp = 2 / 3 * √(lm / (3 * gg))) :
    4 / (27 * amp ^ 2 * Hs) = gg / (gz - ws) := by
  subst eamp eHs
  grind

end StepFreeEnergyAndStepRepulsion
